import Mathlib

/-!
# Salt effect on the rate constant of a reaction in solution

Two reactants in solution, with charge numbers z1 and z2, form a transition state of charge number z1 + z2 in quasi-equilibrium with them. The activity coefficients are g1 and g2 for the reactants and gX for the transition state, c1 and c2 are the reactant concentrations, cs is the standard concentration, and Kq is the equilibrium constant in terms of activities. The rate constant is k = k₀·g1·g2/gX, with k₀ its value at zero ionic strength. An ion of charge number z and size a (the distance from its centre within which no centre of another ion is found) is taken to obey the extended Debye–Hückel law log₁₀ γ = −Aa·z²·u/(1 + Bb·a·u). Here u = √(I/cs), I is the ionic strength, Aa is a positive number and Bb·u is the inverse Debye length. The size a is ad if common to all ions, otherwise d2 for reactant 2 and d3 for the transition state.
-/

open Real

namespace SaltEffectOnTheRateConstant

/-- If the transition state has the concentration Kq·g1·g2·c1·c2/(gX·cs), its activity divided by the product of the reactant activities equals Kq. -/
theorem transition_state_concentration_satisfies_equilibrium (g1 g2 gX c1 c2 cs Kq : ℝ) (hg1 : 0 < g1) (hg2 : 0 < g2) (hgX : 0 < gX) (hc1 : 0 < c1)
    (hc2 : 0 < c2) (hcs : 0 < cs) (hKq : 0 < Kq) :
    gX * (Kq * g1 * g2 * c1 * c2 / (gX * cs)) / cs / (g1 * c1 / cs * (g2 * c2 / cs)) = Kq := by
  field_simp

/-- For a common ion size, the Debye–Hückel expression for log₁₀(k/k₀), with the charge terms of the reactants and the transition state over one denominator, equals 2·Aa·z1·z2·u/(1 + Bb·ad·u). -/
theorem salt_effect_common_ion_size (ad u Aa Bb z1 z2 : ℝ) (had : 0 < ad) (hu : 0 < u) (hAa : 0 < Aa) (hBb : 0 < Bb) :
    (-Aa) * u * (z1 ^ 2 + z2 ^ 2 - (z1 + z2) ^ 2) / (1 + Bb * ad * u) = 2 * Aa * z1 * z2 * u / (1 + Bb * ad * u) := by
  ring

/-- For a neutral reactant and a univalent ion, the difference of the Debye–Hückel terms of the ion and the transition state, which gives log₁₀(k/k₀), equals −Aa·Bb·(d3 − d2)·u² divided by (1 + Bb·d2·u)·(1 + Bb·d3·u). -/
theorem salt_effect_neutral_and_univalent_individual_sizes (u Aa Bb d2 d3 : ℝ) (hu : 0 < u) (hAa : 0 < Aa) (hBb : 0 < Bb) (hd2 : 0 < d2)
    (hd3 : 0 < d3) :
    (-Aa) * u * (1 / (1 + Bb * d2 * u) - 1 / (1 + Bb * d3 * u)) = (-Aa) * Bb * (d3 - d2) * u ^ 2 / ((1 + Bb * d2 * u) * (1 + Bb * d3 * u)) := by
  field_simp
  ring

end SaltEffectOnTheRateConstant
